import Mathlib

/-!
# Two calculus steps for the screened empty-core form factor of a metal

A metal is modelled as ions of valence Z in a free-electron gas at zero temperature, with linear screening. An electron at distance r from an ion has potential energy zero inside the core and −Ze²/(4πε₀r) outside. The bare form factor at wave number q involves the integral of exp(−lam·r)·sin(q·r) over r outside the core, where lam is the decay constant of a convergence factor that is finally sent to zero. Screening at long wavelengths is set by the density of states per volume at the Fermi energy. With En the Fermi energy, the electron density is n = A·(√En)³, where A = (2m/ħ²)^(3/2)/(3π²) and m is the electron mass; the derivative of n with respect to En is that density of states. The theorems take q, r, lam, A and En to be arbitrary positive real numbers.
-/

open Real

namespace TwoCalculusStepsForTheScreened

/-- For positive q, r and lam, the derivative of −exp(−lam·r)·(lam·sin(q·r) + q·cos(q·r))/(lam² + q²) with respect to r is exp(−lam·r)·sin(q·r), the integrand of the bare form factor. -/
theorem antiderivative_of_damped_sine (q r lam : ℝ) (hq : 0 < q) (hr : 0 < r) (hlam : 0 < lam) :
    deriv (fun r ↦ (-exp ((-lam) * r)) * (lam * sin (q * r) + q * cos (q * r)) / (lam ^ 2 + q ^ 2)) r = exp ((-lam) * r) * sin (q * r) := by
  have hder : HasDerivAt (fun r ↦ (-exp ((-lam) * r)) * (lam * sin (q * r) + q * cos (q * r)) / (lam ^ 2 + q ^ 2)) _ r :=
    (((hasDerivAt_id' _).const_mul (-lam)).exp.fun_neg.fun_mul ((((hasDerivAt_id' _).const_mul q).sin.const_mul lam).fun_add (((hasDerivAt_id' _).const_mul q).cos.const_mul q))).div_const (lam ^ 2 + q ^ 2)
  rw [hder.deriv]
  field_simp
  ring

/-- For positive A and En, the derivative of the electron density n = A·(√En)³ with respect to the Fermi energy En equals 3n/(2·En). -/
theorem density_of_states_eq_three_halves_density_over_fermi_energy (A En : ℝ) (hA : 0 < A) (hEn : 0 < En) :
    deriv (fun En ↦ A * (√En) ^ 3) En = 3 * A * (√En) ^ 3 / (2 * En) := by
  have hder : HasDerivAt (fun En ↦ A * (√En) ^ 3) _ En :=
    (((hasDerivAt_id' _).sqrt (by positivity)).fun_pow 3).const_mul A
  rw [hder.deriv]
  grind

end TwoCalculusStepsForTheScreened
